import Mathlib

/-!
# Pillar heights in etch grass from random micromasks

Micromasks land on an initially mask-free floor at constant flux Gs (number per area and time), never on an earlier footprint. The floor is etched vertically at constant rate Rs, so each mask leaves a pillar, capped until the mask is lost and bare afterwards. Mask lifetimes are exponential with mean ta. The symbol hs is a pillar height above the floor.

In the population balance, nt is the Laplace transform in time, with variable q, of the mean number of capped pillars per floor area and unit height, at height hs.

In a variant, bare tops recede at Rs + vs, faster than the floor by vs. A bare pillar of age A (time since its mask landed), whose mask lasted a time L, then has height Rs·L − vs·(A − L) until it vanishes. Lst is the threshold lifetime for height hs. All parameters are positive.
-/

open Real

namespace PillarHeightsInEtchGrassFrom

/-- The transformed density of capped pillars nt = Gs/(Rs·q)·exp(−(q + 1/ta)·hs/Rs) satisfies the balance equation Rs·∂nt/∂hs = −(q + 1/ta)·nt. -/
theorem transformed_capped_density_satisfies_balance_ode (hs Rs ta Gs q nt : ℝ) (hhs : 0 < hs) (hRs : 0 < Rs) (hta : 0 < ta) (hGs : 0 < Gs)
    (hq : 0 < q) (ent : nt = Gs / (Rs * q) * exp ((-(q + 1 / ta)) * hs / Rs)) :
    Rs * deriv (fun hs ↦ Gs / (Rs * q) * exp ((-(q + 1 / ta)) * hs / Rs)) hs = (-(q + 1 / ta)) * nt := by
  subst ent
  have hder : HasDerivAt (fun hs ↦ Gs / (Rs * q) * exp ((-(q + 1 / ta)) * hs / Rs)) _ hs :=
    (((hasDerivAt_id' _).const_mul (-(q + 1 / ta))).div_const Rs).exp.const_mul (Gs / (Rs * q))
  rw [hder.deriv]
  field_simp

/-- When bare tops recede faster than the floor by vs, the expression Rs·Lst − vs·(A − Lst) for the height of a bare pillar of age A equals hs at the threshold lifetime Lst = (hs + vs·A)/(Rs + vs). -/
theorem bare_pillar_height_at_threshold_lifetime (hs Rs A vs Lst : ℝ) (hhs : 0 < hs) (hRs : 0 < Rs) (hA : 0 < A) (hvs : 0 < vs)
    (eLst : Lst = (hs + vs * A) / (Rs + vs)) :
    Rs * Lst - vs * (A - Lst) = hs := by
  subst eLst
  field_simp
  ring

end PillarHeightsInEtchGrassFrom
